import Mathlib

/-!
# Boron migration in a crystal: rate discriminant and reflecting surface

Boron atoms start immobile in a thin sheet at depth x = 0. An immobile atom becomes mobile at rate g; a mobile one diffuses with diffusivity Dₘ and is immobilised at rate r. These are positive constants, and there is no drift. L = √(Dₘ/r) is the migration length, and a = k²L² for wave number k. Fourier modes of the balance equations proportional to exp(μt), with t the time, satisfy μ² + bμ + gra = 0, where b = g + r(1 + a).

In an infinite crystal, one migration gives the displacement density exp(−|x|/L)/(2L). A reflecting surface at x = −d, a distance d above the sheet, is represented by an equal image sheet at x = −2d. Between the two sheets, the single-migration profile is proportional to exp(x/L) + exp(−(x + 2d)/L).
-/

open Real

namespace BoronMigrationInACrystalRate

/-- The discriminant (g + r(1 + a))² − 4gra of the quadratic for the mode rates μ equals (g + r − ra)² + 4r²a. -/
theorem rate_discriminant_eq_square_add_four_r_sq_a (r g a : ℝ) (hr : 0 < r) (hg : 0 < g) (ha : 0 < a) :
    (g + r * (1 + a)) ^ 2 - 4 * g * r * a = (g + r - r * a) ^ 2 + 4 * r ^ 2 * a := by
  ring

/-- The sum exp(x/L) + exp(−(x + 2d)/L) of the single-migration tails of the sheet and its image has zero derivative with respect to depth x at the surface x = −d. -/
theorem single_migration_profile_has_zero_slope_at_surface (L d : ℝ) (hL : 0 < L) (hd : 0 < d) :
    deriv (fun x ↦ exp (x / L) + exp ((-(x + 2 * d)) / L)) (-d) = 0 := by
  have hder : HasDerivAt (fun x ↦ exp (x / L) + exp ((-(x + 2 * d)) / L)) _ (-d) :=
    ((hasDerivAt_id' _).div_const L).exp.fun_add (((hasDerivAt_id' _).add_const (2 * d)).fun_neg.div_const L).exp
  rw [hder.deriv]
  ring

end BoronMigrationInACrystalRate
